import Mathlib

/-!
# Recoil anisotropy of photofragments: classical and quantised rotation of the parent molecule

A weak, short, linearly polarised pulse drives a parallel ¹Σ–¹Σ transition of diatomic molecules, initially isotropic with rotational quantum number J and projection M. The upper level is a rigid rotor with moment of inertia I and rotation-independent exponential lifetime τ. Recoil is axial, with distribution (1+βP₂(cos θ))/(4π), where β is the anisotropy and θ is measured from the polarisation. With ω = ħ(J+1/2)/I and t the time since the pulse, x = ωτ and u = ωt.

The following results are taken as given. Classical rotation gives β(t) = β₀(1+3cos(2u))/4, with β₀ = 2. Quantised rotation gives β(t) = w_R·β_R + w_P·β_P + C·cos(2u). The R and P components (upper levels J+1 and J−1) have weights w_R = (J+1)/(2J+1), w_P = J/(2J+1), anisotropies β_R = (J+2)/(2J+1), β_P = (J−1)/(2J+1) (for J≥1), and interference coefficient C = 6J(J+1)/(2J+1)². Averaging over decay times replaces cos(2u) by 1/(1+4x²).
-/

open Real

namespace RecoilAnisotropyOfPhotofragmentsClassicalAnd

/-- With cos(2u) replaced by its decay-time average 1/(1+4x²), the classical ratio β/β₀ = (1+3cos(2u))/4 becomes (1+x²)/(1+4x²). -/
theorem classical_lifetime_averaged_anisotropy (x : ℝ) (hx : 0 < x) :
    (1 + 3 / (1 + 4 * x ^ 2)) / 4 = (1 + x ^ 2) / (1 + 4 * x ^ 2) := by
  field_simp
  ring

/-- In units of ħ²/I, the rigid-rotor energies of levels J+1 and J−1 differ by 2(J+1/2), which corresponds to a spacing of 2ħω. -/
theorem r_p_energy_spacing (J : ℝ) (hJ : 0 < J) :
    ((J + 1) * (J + 2) - (J - 1) * J) / 2 = 2 * (J + 1 / 2) := by
  ring

/-- The diagonal element of P₂ = (3/2)cos²θ − 1/2 in a rotor state (J, M), written with the squared recurrence coefficients (j²−M²)/(4j²−1) of cos θ for j = J+1 and j = J, equals (J(J+1)−3M²)/((2J−1)(2J+3)). -/
theorem diagonal_p2_element_from_recurrence_coefficients (J M : ℝ) (hJ : 0 < J) (hne : 4 * (J + 1) ^ 2 - 1 ≠ 0) (hne1 : 4 * J ^ 2 - 1 ≠ 0)
    (hne2 : (2 * J - 1) * (2 * J + 3) ≠ 0) :
    3 / 2 * (((J + 1) ^ 2 - M ^ 2) / (4 * (J + 1) ^ 2 - 1) + (J ^ 2 - M ^ 2) / (4 * J ^ 2 - 1)) - 1 / 2 = (J * (J + 1) - 3 * M ^ 2) / ((2 * J - 1) * (2 * J + 3)) := by
  grind

/-- The sum of the R, P and interference terms of β(t) equals the classical value (1+3cos(2u))/2 plus the correction 3(1−cos(2u))/(2(2J+1)²). -/
theorem quantum_anisotropy_at_time_eq_classical_plus_correction (u J : ℝ) (hu : 0 < u) (hJ : 0 < J) :
    ((J + 1) * (J + 2) + J * (J - 1) + 6 * J * (J + 1) * cos (2 * u)) / (2 * J + 1) ^ 2 = (1 + 3 * cos (2 * u)) / 2 + 3 * (1 - cos (2 * u)) / (2 * (2 * J + 1) ^ 2) := by
  field_simp
  ring

/-- With cos(2u) replaced by its decay-time average, the sum of the R, P and interference terms equals the classical anisotropy 2(1+x²)/(1+4x²) plus the correction 6x²/((2J+1)²(1+4x²)). -/
theorem averaged_quantum_anisotropy_eq_classical_plus_correction (x J : ℝ) (hx : 0 < x) (hJ : 0 < J) :
    ((J + 1) * (J + 2) + J * (J - 1) + 6 * J * (J + 1) / (1 + 4 * x ^ 2)) / (2 * J + 1) ^ 2 = 2 * (1 + x ^ 2) / (1 + 4 * x ^ 2) + 6 * x ^ 2 / ((2 * J + 1) ^ 2 * (1 + 4 * x ^ 2)) := by
  field_simp
  ring

/-- The lifetime-averaged classical anisotropy and the quantum correction evaluated at J = 0 add up to 2 for every x > 0. -/
theorem averaged_anisotropy_eq_two_at_j_zero (x : ℝ) (hx : 0 < x) :
    2 * (1 + x ^ 2) / (1 + 4 * x ^ 2) + 6 * x ^ 2 / (1 + 4 * x ^ 2) = 2 := by
  field_simp
  ring

/-- The anisotropy β_R of the R component exceeds 1/2 by 3/(2(2J+1)). -/
theorem r_anisotropy_excess_over_half (J : ℝ) (hJ : 0 < J) :
    (J + 2) / (2 * J + 1) = 1 / 2 + 3 / (2 * (2 * J + 1)) := by
  field_simp
  ring

/-- The expression (J−1)/(2J+1) for the anisotropy β_P of the P component lies below 1/2 by 3/(2(2J+1)). -/
theorem p_anisotropy_deficit_below_half (J : ℝ) (hJ : 0 < J) :
    (J - 1) / (2 * J + 1) = 1 / 2 - 3 / (2 * (2 * J + 1)) := by
  field_simp
  ring

/-- The weight w_R of the R component exceeds 1/2 by 1/(2(2J+1)). -/
theorem r_weight_excess_over_half (J : ℝ) (hJ : 0 < J) :
    (J + 1) / (2 * J + 1) = 1 / 2 + 1 / (2 * (2 * J + 1)) := by
  field_simp
  ring

/-- The weight w_P of the P component lies below 1/2 by 1/(2(2J+1)). -/
theorem p_weight_deficit_below_half (J : ℝ) (hJ : 0 < J) :
    J / (2 * J + 1) = 1 / 2 - 1 / (2 * (2 * J + 1)) := by
  field_simp
  ring

/-- The lifetime-averaged quantum correction divided by the lifetime-averaged classical anisotropy equals 3x²/((2J+1)²(1+x²)). -/
theorem relative_quantum_correction (x J : ℝ) (hx : 0 < x) (hJ : 0 < J) :
    6 * x ^ 2 / ((2 * J + 1) ^ 2 * (1 + 4 * x ^ 2)) / (2 * (1 + x ^ 2) / (1 + 4 * x ^ 2)) = 3 * x ^ 2 / ((2 * J + 1) ^ 2 * (1 + x ^ 2)) := by
  field_simp
  ring

end RecoilAnisotropyOfPhotofragmentsClassicalAnd
